import Mathlib

/-!
# Surface scattering in a thin metal film

A current flows along a metal film of thickness d with two equal surfaces. The electrons obey the linear Boltzmann equation with a spherical Fermi surface, one relaxation time and bulk mean free path λ. For a direction at angle θ to the film normal, u = |cos θ|. A surface reflects the fraction p of the electrons specularly, and the fraction 1 − p leaves it without memory of the field. The symbol w stands for exp(−d/(λu)).

Let g be the field-induced deviation of the distribution, divided by its bulk value. At a surface, departing electrons have g = 1 − A and arriving ones g = 1 − A·w, with A = (1 − p)/(1 − p·w). Averaged over the thickness, g is 1 − (λu/d)·F, with the surface-loss factor F = (1 − p)(1 − w)/(1 − p·w).
-/

open Real

namespace SurfaceScatteringInAThinMetal

/-- With A = (1 − p)/(1 − p·w), the deviation of the electrons leaving a surface is p times the deviation of those arriving there. -/
theorem departing_deviation_eq_specularity_mul_arriving (p w : ℝ) (hp : 0 < p) (hw : 0 < w) (hne : 1 - p * w ≠ 0) :
    1 - (1 - p) / (1 - p * w) = p * (1 - w * (1 - p) / (1 - p * w)) := by
  field_simp
  ring

/-- The surface-loss factor F equals 1 − p, its value when w is neglected as in a thick film, minus the remainder w(1 − p)²/(1 − p·w). -/
theorem surface_loss_factor_eq_thick_film_term_sub_remainder (p w : ℝ) (hp : 0 < p) (hw : 0 < w) (hne : 1 - p * w ≠ 0) :
    (1 - p) * (1 - w) / (1 - p * w) = 1 - p - w * (1 - p) ^ 2 / (1 - p * w) := by
  field_simp
  ring

end SurfaceScatteringInAThinMetal
